import Mathlib

/-!
# Spin-orbit energy of a π³ shell in a linear cation

A linear cation in a ²Π state has closed shells and three electrons in one open π shell. The nuclei are fixed on the axis. Spin-orbit coupling is an effective one-electron operator, taken to first order within the ²Π term and with only its one-centre matrix elements kept. An electron with orbital projection λ = ±1 and spin projection σ = ±1/2 on the axis, both in units of ħ, then contributes the energy ap·λ·σ.

The constant ap > 0 is the sum over the atoms of cᵢ²ζᵢ, where cᵢ² is the weight of the p orbital of atom i in the π orbital and ζᵢ is the spin-orbit constant of that atom, an energy. In the theorems, the numbers 1 and −1 are values of λ, and ±1/2 are values of σ. Λ and Σ denote the sums of λ and of σ over the three electrons.
-/

open Real

namespace SpinOrbitEnergyOfAShell

/-- If the spin-orbital with λ = 1 and σ = 1/2 is empty, the spin-orbit energies of the three π electrons add up to −ap·Λ·Σ. Here Λ = −1 and Σ = −1/2, a state of the ²Π₃/₂ component. -/
theorem pi_cubed_energy_with_hole_at_plus_one_spin_up (ap : ℝ) (hap : 0 < ap) :
    ap * (1 * ((-1) / 2) + (-1) * (1 / 2) + (-1) * ((-1) / 2)) = (-ap) * (1 - 1 - 1) * ((-1) / 2 + 1 / 2 - 1 / 2) := by
  ring

/-- If the spin-orbital with λ = 1 and σ = −1/2 is empty, the spin-orbit energies of the three π electrons add up to −ap·Λ·Σ. Here Λ = −1 and Σ = 1/2, a state of the ²Π₁/₂ component. -/
theorem pi_cubed_energy_with_hole_at_plus_one_spin_down (ap : ℝ) (hap : 0 < ap) :
    ap * (1 * (1 / 2) + (-1) * (1 / 2) + (-1) * ((-1) / 2)) = (-ap) * (1 - 1 - 1) * (1 / 2 + 1 / 2 - 1 / 2) := by
  ring

end SpinOrbitEnergyOfAShell
